import Mathlib

/-!
# Row-dependent error from parasitic light in a global-shutter sensor

A global-shutter sensor exposes all rows for a time T, then holds each signal until its row is read. Light reaching the storage nodes meanwhile adds a parasitic signal. The storage responsivity, as a fraction of the photodiode responsivity, is ep > 0. The first row waits t0, the row period is trw, and n counts the Nr rows from 0 in reading order. For a static scene and unsaturated pixels, the error of row n relative to the wanted signal is taken as given: ep·(t0 + n·trw)/T. Its mean over the rows, meansym, is assumed to be ep/T·(t0 + (Nr − 1)·trw/2). A pixel with true relative error e1 reports 1 + e1 times the wanted signal; it is corrected by dividing by 1 + e2, where e2 is an estimate of that relative error.
-/

open Real

namespace RowDependentErrorFromParasiticLight

/-- The average of a row's relative errors at index n and at the reversed index Nr − 1 − n equals the frame's mean error meansym, independent of n. -/
theorem opposite_read_orders_average_to_mean_error (T ep t0 trw n Nr meansym : ℝ) (hT : 0 < T) (hep : 0 < ep) (ht0 : 0 < t0)
    (htrw : 0 < trw) (hNr : 0 < Nr) (emeansym : meansym = ep / T * (t0 + (Nr - 1) * trw / 2)) :
    (ep * (t0 + n * trw) / T + ep * (t0 + (Nr - 1 - n) * trw) / T) / 2 = meansym := by
  subst emeansym
  ring

/-- For a positive true relative error e1 and a positive estimate e2, dividing the gain 1 + e1 by 1 + e2 leaves the relative error (e1 − e2)/(1 + e2). -/
theorem residual_error_after_gain_correction (e1 e2 : ℝ) (he1 : 0 < e1) (he2 : 0 < e2) :
    (1 + e1) / (1 + e2) - 1 = (e1 - e2) / (1 + e2) := by
  field_simp
  ring

end RowDependentErrorFromParasiticLight
